import Mathlib

/-!
# Threshold voltages of a floating-gate cell with trapped oxide charge

A floating-gate cell has a tunnel oxide of thickness tx and permittivity ep. Per area, trapped electrons have charge magnitude sN in the oxide bulk (centroid at distance xc from the channel) and sI at the channel interface during reading. Fields are potential gradients from channel to floating gate. cp is the capacitance per area between control and floating gate, al the coupling ratio.

Pulses hold the control gate at VP (programming) or −VE (erasing), with surface potentials pP and pE. They end at fixed cathode field magnitudes FP and FE; g0E is the channel-side oxide field at the end of the erase pulse, still applied. The floating-gate charges per area, sigP and sigE, stay until reading.

At the reading threshold, pr is the surface potential, Gt the silicon-side displacement over ep, gr the channel-side oxide field, vfr the floating-gate potential. vtP and vtE are the programmed and erased threshold voltages.
-/

open Real

namespace ThresholdVoltagesOfAFloatingGate

/-- With the channel-side field at the end of the programming pulse fixed at FP, the programmed threshold voltage is given by an expression that contains neither the bulk trapped charge nor its centroid. -/
theorem programmed_threshold_independent_of_bulk_charge (tx xc ep cp sN sI VP pP pr FP Gt al gr sigP vfr vtP : ℝ) (htx : 0 < tx) (hxc : 0 < xc)
    (hep : 0 < ep) (hcp : 0 < cp) (hsN : 0 < sN) (hsI : 0 < sI) (hVP : 0 < VP) (hpP : 0 < pP)
    (hpr : 0 < pr) (hFP : 0 < FP) (hGt : 0 < Gt) (eal : al = cp / (cp + ep / tx))
    (egr : gr = Gt + sI / ep)
    (esigP : sigP = cp * (pP + FP * tx + sN * (tx - xc) / ep - VP) + ep * FP + sN)
    (evfr : vfr = pr + gr * tx + sN * (tx - xc) / ep)
    (evtP : vtP = vfr + (ep * gr + sN - sigP) / cp) :
    vtP = VP - (pP - pr) - (FP - gr) * tx / al := by
  subst evtP evfr esigP egr eal
  field_simp
  ring

/-- With the field magnitude at the floating gate fixed at FE at the end of the erase pulse, the erased threshold voltage contains the bulk trapped charge through the term sN·tx/(al·ep), but not its centroid. -/
theorem erased_threshold_independent_of_centroid (tx xc ep cp sN sI VE pE pr FE Gt al gr g0E sigE vfr vtE : ℝ) (htx : 0 < tx)
    (hxc : 0 < xc) (hep : 0 < ep) (hcp : 0 < cp) (hsN : 0 < sN) (hsI : 0 < sI) (hVE : 0 < VE)
    (hpE : 0 < pE) (hpr : 0 < pr) (hFE : 0 < FE) (hGt : 0 < Gt)
    (eal : al = cp / (cp + ep / tx)) (egr : gr = Gt + sI / ep) (eg0E : g0E = (-FE) - sN / ep)
    (esigE : sigE = cp * (pE + g0E * tx + sN * (tx - xc) / ep + VE) - ep * FE)
    (evfr : vfr = pr + gr * tx + sN * (tx - xc) / ep)
    (evtE : vtE = vfr + (ep * gr + sN - sigE) / cp) :
    vtE = (-VE) - (pE - pr) + (FE + gr + sN / ep) * tx / al := by
  subst evtE evfr esigE eg0E egr eal
  field_simp
  ring

/-- The derivative of the programmed threshold voltage with respect to the interface charge magnitude sI is tx/(al·ep). -/
theorem programmed_threshold_deriv_interface_charge (tx xc ep cp sN sI VP pP pr FP Gt al : ℝ) (htx : 0 < tx) (hxc : 0 < xc) (hep : 0 < ep)
    (hcp : 0 < cp) (hsN : 0 < sN) (hsI : 0 < sI) (hVP : 0 < VP) (hpP : 0 < pP) (hpr : 0 < pr)
    (hFP : 0 < FP) (hGt : 0 < Gt) (eal : al = cp / (cp + ep / tx)) :
    deriv (fun sI ↦ pr + (Gt + sI / ep) * tx + sN * (tx - xc) / ep + (ep * (Gt + sI / ep) + sN - (cp * (pP + FP * tx + sN * (tx - xc) / ep - VP) + ep * FP + sN)) / cp) sI = tx / (al * ep) := by
  subst eal
  have hder : HasDerivAt (fun sI ↦ pr + (Gt + sI / ep) * tx + sN * (tx - xc) / ep + (ep * (Gt + sI / ep) + sN - (cp * (pP + FP * tx + sN * (tx - xc) / ep - VP) + ep * FP + sN)) / cp) _ sI :=
    ((((((hasDerivAt_id' _).div_const ep).const_add Gt).mul_const tx).const_add pr).add_const (sN * (tx - xc) / ep)).fun_add (((((((hasDerivAt_id' _).div_const ep).const_add Gt).const_mul ep).add_const sN).sub_const (cp * (pP + FP * tx + sN * (tx - xc) / ep - VP) + ep * FP + sN)).div_const cp)
  rw [hder.deriv]
  field_simp

/-- The derivative of the erased threshold voltage with respect to the interface charge magnitude sI is tx/(al·ep). -/
theorem erased_threshold_deriv_interface_charge (tx xc ep cp sN sI VE pE pr FE Gt al : ℝ) (htx : 0 < tx) (hxc : 0 < xc) (hep : 0 < ep)
    (hcp : 0 < cp) (hsN : 0 < sN) (hsI : 0 < sI) (hVE : 0 < VE) (hpE : 0 < pE) (hpr : 0 < pr)
    (hFE : 0 < FE) (hGt : 0 < Gt) (eal : al = cp / (cp + ep / tx)) :
    deriv (fun sI ↦ pr + (Gt + sI / ep) * tx + sN * (tx - xc) / ep + (ep * (Gt + sI / ep) + sN - (cp * (pE + ((-FE) - sN / ep) * tx + sN * (tx - xc) / ep + VE) - ep * FE)) / cp) sI = tx / (al * ep) := by
  subst eal
  have hder : HasDerivAt (fun sI ↦ pr + (Gt + sI / ep) * tx + sN * (tx - xc) / ep + (ep * (Gt + sI / ep) + sN - (cp * (pE + ((-FE) - sN / ep) * tx + sN * (tx - xc) / ep + VE) - ep * FE)) / cp) _ sI :=
    ((((((hasDerivAt_id' _).div_const ep).const_add Gt).mul_const tx).const_add pr).add_const (sN * (tx - xc) / ep)).fun_add (((((((hasDerivAt_id' _).div_const ep).const_add Gt).const_mul ep).add_const sN).sub_const (cp * (pE + ((-FE) - sN / ep) * tx + sN * (tx - xc) / ep + VE) - ep * FE)).div_const cp)
  rw [hder.deriv]
  field_simp

/-- At fixed FP, the derivative of the floating-gate charge at the end of programming with respect to sN, multiplied by sN, equals sN·(1 + cp·(tx − xc)/ep). -/
theorem programmed_gate_charge_change_from_bulk_charge (tx xc ep cp sN VP pP FP : ℝ) (htx : 0 < tx) (hxc : 0 < xc) (hep : 0 < ep) (hcp : 0 < cp)
    (hsN : 0 < sN) (hVP : 0 < VP) (hpP : 0 < pP) (hFP : 0 < FP) :
    sN * deriv (fun sN ↦ cp * (pP + FP * tx + sN * (tx - xc) / ep - VP) + ep * FP + sN) sN = sN * (1 + cp * (tx - xc) / ep) := by
  have hder : HasDerivAt (fun sN ↦ cp * (pP + FP * tx + sN * (tx - xc) / ep - VP) + ep * FP + sN) _ sN :=
    (((((((hasDerivAt_id' _).mul_const (tx - xc)).div_const ep).const_add (pP + FP * tx)).sub_const VP).const_mul cp).add_const (ep * FP)).fun_add (hasDerivAt_id' _)
  rw [hder.deriv]
  ring

/-- At fixed FE, the derivative of the floating-gate charge at the end of erasing with respect to sN, multiplied by sN, equals −cp·sN·xc/ep. -/
theorem erased_gate_charge_change_from_bulk_charge (tx xc ep cp sN VE pE FE : ℝ) (htx : 0 < tx) (hxc : 0 < xc) (hep : 0 < ep) (hcp : 0 < cp)
    (hsN : 0 < sN) (hVE : 0 < VE) (hpE : 0 < pE) (hFE : 0 < FE) :
    sN * deriv (fun sN ↦ cp * (pE + ((-FE) - sN / ep) * tx + sN * (tx - xc) / ep + VE) - ep * FE) sN = (-cp) * sN * xc / ep := by
  have hder : HasDerivAt (fun sN ↦ cp * (pE + ((-FE) - sN / ep) * tx + sN * (tx - xc) / ep + VE) - ep * FE) _ sN :=
    ((((((((hasDerivAt_id' _).div_const ep).const_sub (-FE)).mul_const tx).const_add pE).fun_add (((hasDerivAt_id' _).mul_const (tx - xc)).div_const ep)).add_const VE).const_mul cp).sub_const (ep * FE)
  rw [hder.deriv]
  ring

end ThresholdVoltagesOfAFloatingGate
